import Mathlib

/-!
# Solute trapping at a moving crystal front with a relaxing solute flux

A planar crystal front moves at constant speed v into a melt with dilute solute. Solute in the melt moves forward or backward at speed bb (b in thebond model), and its flux relaxes in time t; the crystal has no diffusion.

At position x and time tau, prof is the solute concentration in the melt and flux is the solute flux. The crystal concentration is cs, amp is the melt concentration at the front minus cs, q is the spatial decay constant of the profile, and g = bb − v.

In the bond model, solute crosses the front through a single exchange bond. The partition coefficient kgen is the crystal concentration divided by the melt concentration, both at the front, and ke is its equilibrium value. The speed vd is the solute diffusion coefficient in the melt divided by the bond length.
-/

open Real

namespace SoluteTrappingAtAMovingCrystal

/-- For a front slower than the solute speed bb, the exponential melt profile travelling with the front and its flux v(prof − cs) satisfy the relaxing-flux law. That is, t times the time derivative of the flux, plus the flux, equals −bb²t times the concentration gradient. -/
theorem steady_exponential_profile_satisfies_relaxing_flux_law (v g t x tau cs amp bb q prof flux : ℝ) (hv : 0 < v) (hg : 0 < g) (ht : 0 < t)
    (hx : 0 < x) (htau : 0 < tau) (hcs : 0 < cs) (hamp : 0 < amp)
    (hne : t * (bb ^ 2 - v ^ 2) ≠ 0) (hne1 : t * ((v + g) ^ 2 - v ^ 2) ≠ 0)
    (ebb : bb = v + g) (eq : q = v / (t * (bb ^ 2 - v ^ 2)))
    (eprof : prof = cs + amp * exp ((-q) * (x - v * tau))) (eflux : flux = v * (prof - cs)) :
    t * deriv (fun tau ↦ v * (cs + amp * exp ((-(v / (t * ((v + g) ^ 2 - v ^ 2)))) * (x - v * tau)) - cs)) tau + flux = (-bb ^ 2) * t * deriv (fun x ↦ cs + amp * exp ((-(v / (t * ((v + g) ^ 2 - v ^ 2)))) * (x - v * tau))) x := by
  subst eflux eprof eq ebb
  have hder1 : HasDerivAt (fun tau ↦ v * (cs + amp * exp ((-(v / (t * ((v + g) ^ 2 - v ^ 2)))) * (x - v * tau)) - cs)) _ tau :=
    (((((((hasDerivAt_id' _).const_mul v).const_sub x).const_mul (-(v / (t * ((v + g) ^ 2 - v ^ 2))))).exp.const_mul amp).const_add cs).sub_const cs).const_mul v
  have hder2 : HasDerivAt (fun x ↦ cs + amp * exp ((-(v / (t * ((v + g) ^ 2 - v ^ 2)))) * (x - v * tau))) _ x :=
    ((((hasDerivAt_id' _).sub_const (v * tau)).const_mul (-(v / (t * ((v + g) ^ 2 - v ^ 2))))).exp.const_mul amp).const_add cs
  rw [hder1.deriv, hder2.deriv]
  grind

/-- If the partition coefficient is (ke(1 − v²/b²) + v/vd)/(1 − v²/b² + v/vd) with nonzero denominator, then it differs from 1 by (1 − ke)(1 − v²/b²)/(1 − v²/b² + v/vd). -/
theorem one_sub_partition_coefficient_eq (v b ke vd kgen : ℝ) (hv : 0 < v) (hb : 0 < b) (hke : 0 < ke) (hvd : 0 < vd)
    (hne : 1 - v ^ 2 / b ^ 2 + v / vd ≠ 0)
    (ekgen : kgen = (ke * (1 - v ^ 2 / b ^ 2) + v / vd) / (1 - v ^ 2 / b ^ 2 + v / vd)) :
    1 - kgen = (1 - ke) * (1 - v ^ 2 / b ^ 2) / (1 - v ^ 2 / b ^ 2 + v / vd) := by
  subst ekgen
  grind

end SoluteTrappingAtAMovingCrystal
